import Mathlib

/-!
# Film formation and abrasion in silicon polishing

In a model of silicon polishing, bare surface turns into a weak film at rate a per bare area, and particles strip the film at rate b per covered area. Each such cycle removes the silicon thickness dd. For constant a and b, th is the covered area fraction at time t, th0 its initial value, mt the expected number of strippings per unit time of a surface element bare at time 0, and RRs the steady removal rate (thickness per time).

With frictional heating, x is pressure times sliding speed, B·x the stripping rate, and T_b·(1 + dlt·x) the surface temperature, with T_b that of the wafer carrier. The conversion rate ax follows an Arrhenius law with prefactor A and activation energy ep in units of k_B·T_b; etax is d ln(ax)/d ln(x).
-/

open Real

namespace FilmFormationAndAbrasionInSilicon

/-- The exponential formula for the covered fraction satisfies the balance equation: its time derivative is conversion of the bare fraction minus stripping of the covered fraction. -/
theorem coverage_satisfies_balance_equation (a b t th0 th : ℝ) (ha : 0 < a) (hb : 0 < b) (ht : 0 < t) (hth0 : 0 < th0)
    (eth : th = a / (a + b) * (1 - exp ((-(a + b)) * t)) + th0 * exp ((-(a + b)) * t)) :
    deriv (fun t ↦ a / (a + b) * (1 - exp ((-(a + b)) * t)) + th0 * exp ((-(a + b)) * t)) t = a * (1 - th) - b * th := by
  subst eth
  have hder : HasDerivAt (fun t ↦ a / (a + b) * (1 - exp ((-(a + b)) * t)) + th0 * exp ((-(a + b)) * t)) _ t :=
    ((((hasDerivAt_id' _).const_mul (-(a + b))).exp.const_sub 1).const_mul (a / (a + b))).fun_add (((hasDerivAt_id' _).const_mul (-(a + b))).exp.const_mul th0)
  rw [hder.deriv]
  field_simp
  ring

/-- At time zero, the formula for the covered fraction gives the initial coverage th0. -/
theorem coverage_formula_initial_value (a b th0 : ℝ) (ha : 0 < a) (hb : 0 < b) (hth0 : 0 < th0) :
    a / (a + b) * (1 - exp ((-(a + b)) * 0)) + th0 * exp ((-(a + b)) * 0) = th0 := by
  norm_num

/-- For a surface that starts bare, b times the covered fraction equals the expression for mt obtained by counting the cycles of a single surface element. -/
theorem stripping_rate_from_coverage_eq_cycle_count (a b t mt : ℝ) (ha : 0 < a) (hb : 0 < b) (ht : 0 < t)
    (emt : mt = a * b / (a + b) * (1 - exp ((-(a + b)) * t))) :
    b * (a / (a + b) * (1 - exp ((-(a + b)) * t)) + 0 * exp ((-(a + b)) * t)) = mt := by
  subst emt
  ring

/-- The steady removal rate dd·a·b/(a + b) equals the thickness per cycle divided by the sum of the mean times for conversion and stripping, 1/a and 1/b. -/
theorem steady_removal_rate_eq_thickness_over_mean_cycle_time (a b dd RRs : ℝ) (ha : 0 < a) (hb : 0 < b) (hdd : 0 < dd)
    (eRRs : RRs = dd * a * b / (a + b)) :
    RRs = dd / (1 / a + 1 / b) := by
  subst eRRs
  field_simp
  ring

/-- If stripping takes two successive particle contacts, each with mean waiting time 1/(2b), the decay rates follow from the quadratic s² + (a + 4b)·s + 4b·(a + b). Its discriminant is a·(a − 8b). -/
theorem two_contact_stripping_discriminant (a b : ℝ) (ha : 0 < a) (hb : 0 < b) :
    (a + 4 * b) ^ 2 - 16 * b * (a + b) = a * (a - 8 * b) := by
  ring

/-- With frictional heating, the logarithmic slope of the steady removal rate with respect to pressure times speed is (ax + etax·B·x)/(ax + B·x). -/
theorem log_slope_of_removal_rate_with_heating (x A B ep dlt ax etax : ℝ) (hx : 0 < x) (hA : 0 < A) (hB : 0 < B) (hep : 0 < ep)
    (hdlt : 0 < dlt) (eax : ax = A * exp ((-ep) / (1 + dlt * x)))
    (eetax : etax = ep * dlt * x / (1 + dlt * x) ^ 2) :
    x * deriv (fun x ↦ log (A * exp ((-ep) / (1 + dlt * x)) * B * x / (A * exp ((-ep) / (1 + dlt * x)) + B * x))) x = (ax + etax * B * x) / (ax + B * x) := by
  subst eetax eax
  have hder : HasDerivAt (fun x ↦ log (A * exp ((-ep) / (1 + dlt * x)) * B * x / (A * exp ((-ep) / (1 + dlt * x)) + B * x))) _ x :=
    ((((((hasDerivAt_const _ (-ep)).fun_div (((hasDerivAt_id' _).const_mul dlt).const_add 1) (by positivity)).exp.const_mul A).mul_const B).fun_mul (hasDerivAt_id' _)).fun_div ((((hasDerivAt_const _ (-ep)).fun_div (((hasDerivAt_id' _).const_mul dlt).const_add 1) (by positivity)).exp.const_mul A).fun_add ((hasDerivAt_id' _).const_mul B)) (by positivity)).log (by positivity)
  rw [hder.deriv]
  field_simp
  ring

end FilmFormationAndAbrasionInSilicon
